import Mathlib

/-!
# Space-charge-limited ion current in a planar gap: calculus and algebra steps

Ions of one species (charge q, mass M) start from rest and flow steadily and nonrelativistically, without collisions, electrons or magnetic field, across a planar gap of length d and voltage Vₜ. At current density J, the potential drop u at distance x from the emitting surface obeys Poisson's equation d²u/dx² = Ks/√u, where Ks = (J/ε₀)√(M/(2q)).

In the first theorem f is the field E₀ at the emitting surface; elsewhere f = E₀d/Vₜ. Further, w = √(u/Vₜ), s = √(1+3f) and a = 16j/9, where j is J divided by the Child–Langmuir value (4ε₀/9)√(2q/M)·Vₜ^(3/2)/d². The exit field in units of Vₜ/d is p = √(f²+a). The gap-length condition is ∫₀¹ 2w dw/√(f²+aw) = 1.

In the last theorem the ions instead enter with kinetic energy qV₀, and r0 = √V₀, r1 = √(V₀+Vₜ).
-/

open Real

namespace SpaceChargeLimitedIonCurrentIn

/-- For positive u, f and Ks, the field E(u) = √(f² + 4·Ks·√u) satisfies E·dE/du = Ks/√u, which is Poisson's equation with the potential drop as the variable. -/
theorem field_satisfies_poisson_equation_in_potential_drop (u f Ks : ℝ) (hu : 0 < u) (hf : 0 < f) (hKs : 0 < Ks) :
    √(f ^ 2 + 4 * Ks * √u) * deriv (fun u ↦ √(f ^ 2 + 4 * Ks * √u)) u = Ks / √u := by
  have hder : HasDerivAt (fun u ↦ √(f ^ 2 + 4 * Ks * √u)) _ u :=
    ((((hasDerivAt_id' _).sqrt (by positivity)).const_mul (4 * Ks)).const_add (f ^ 2)).sqrt (by positivity)
  rw [hder.deriv]
  field_simp
  ring

/-- For positive w, a and f, the derivative of 4(aw − 2f²)√(f² + aw)/(3a²) with respect to w is the integrand 2w/√(f² + aw) of the gap-length condition. -/
theorem gap_length_integrand_antiderivative (w a f : ℝ) (hw : 0 < w) (ha : 0 < a) (hf : 0 < f) :
    deriv (fun w ↦ 4 * (a * w - 2 * f ^ 2) * √(f ^ 2 + a * w) / (3 * a ^ 2)) w = 2 * w / √(f ^ 2 + a * w) := by
  have hder : HasDerivAt (fun w ↦ 4 * (a * w - 2 * f ^ 2) * √(f ^ 2 + a * w) / (3 * a ^ 2)) _ w :=
    (((((hasDerivAt_id' _).const_mul a).sub_const (2 * f ^ 2)).const_mul 4).fun_mul ((((hasDerivAt_id' _).const_mul a).const_add (f ^ 2)).sqrt (by positivity))).div_const (3 * a ^ 2)
  rw [hder.deriv]
  field_simp
  rw [Real.sq_sqrt (by positivity)]
  ring

/-- The cubic p³ − 3f²p + 2f³ in the scaled exit and emitter fields, which arises from the gap-length integral, factors as (p − f)²(p + 2f). -/
theorem gap_length_cubic_factorization (f p : ℝ) (hf : 0 < f) (hp : 0 < p) :
    p ^ 3 - 3 * f ^ 2 * p + 2 * f ^ 3 = (p - f) ^ 2 * (p + 2 * f) := by
  ring

/-- The value 2(1 + √(1 + 3f))/3 for the sum p + f of the scaled fields solves the reduced gap-length condition 3(p + f)² = 4((p + f) + f). -/
theorem field_sum_solves_gap_length_quadratic (f : ℝ) (hf : 0 < f) :
    3 * (2 * (1 + √(1 + 3 * f)) / 3) ^ 2 = 4 * (2 * (1 + √(1 + 3 * f)) / 3 + f) := by
  grind

/-- With p + f = 2(1 + s)/3 and 2f = 2(s² − 1)/3 inserted, the scaled current density j = (9/16)(p + f)(p − f) equals (1 + s)²(2 − s)/4. -/
theorem scaled_current_from_field_sum_and_difference (s : ℝ) (hs : 0 < s) :
    9 / 16 * (2 * (1 + s) / 3) * (2 * (1 + s) / 3 - 2 * (s ^ 2 - 1) / 3) = (1 + s) ^ 2 * (2 - s) / 4 := by
  ring

/-- For f > 0 and s = √(1 + 3f), the expression (1 + s)²(2 − s)/4 for the scaled current density equals [1 + (1 − 3f/2)√(1 + 3f)]/2. -/
theorem scaled_current_in_terms_of_emitter_field (f : ℝ) (hf : 0 < f) :
    (1 + √(1 + 3 * f)) ^ 2 * (2 - √(1 + 3 * f)) / 4 = (1 + (1 - 3 * f / 2) * √(1 + 3 * f)) / 2 := by
  grind

/-- The sum r0²(r0 + 3r1) + r1²(r1 + 3r0), the numerator in the bound on (3/2)d√Ks for ions entering with finite energy, equals (r0 + r1)³. -/
theorem finite_entry_energy_bound_numerator_is_cube (r0 r1 : ℝ) (hr0 : 0 < r0) (hr1 : 0 < r1) :
    r0 ^ 2 * (r0 + 3 * r1) + r1 ^ 2 * (r1 + 3 * r0) = (r0 + r1) ^ 3 := by
  ring

end SpaceChargeLimitedIonCurrentIn
